import Mathlib

/-!
# Length, velocity and acceleration transition moments: electron repulsion and the hydrogen 1s → 2p transition

Length, velocity and acceleration transition moments are compared in atomic units, for nonrelativistic electrons and fixed nuclei. In the electron repulsion, x and x2 are two electrons' x coordinates; y and z are differences of their other coordinates.

For hydrogen (potential −1/r), r is the distance from the nucleus and ct = cos θ. The 2p_z state, of energy −1/8, is ψ = Cn·r·ct·exp(−r/2), with Cn = 1/(4√(2π)); dgn is its derivative along the polar axis. The 1s trial function φ = s^(3/2)·exp(−s·r)/√π, exact at s = 1, has mean energy e0; ws is the excitation energy from φ to ψ, and bs = s + 1/2. The length, velocity and acceleration moments are MLs = ⟨φ|r·ct|ψ⟩, MVs = ⟨φ|i·p_z|ψ⟩ and MAs = ⟨φ|ct/r²|ψ⟩. The closed forms of these integrals and of both states' energies are taken as given.
-/

open Real

namespace LengthVelocityAndAccelerationTransitionMoments

/-- For positive x, x2, y and z, the derivatives of the Coulomb repulsion 1/√((x − x2)² + y² + z²) with respect to the two electrons' coordinates x and x2 are equal and opposite. -/
theorem repulsion_derivatives_equal_and_opposite (x y z x2 : ℝ) (hx : 0 < x) (hy : 0 < y) (hz : 0 < z) (hx2 : 0 < x2)
    (hne : √((x - x2) ^ 2 + y ^ 2 + z ^ 2) ≠ 0) :
    deriv (fun x ↦ 1 / √((x - x2) ^ 2 + y ^ 2 + z ^ 2)) x = -deriv (fun x2 ↦ 1 / √((x - x2) ^ 2 + y ^ 2 + z ^ 2)) x2 := by
  have hder1 : HasDerivAt (fun x ↦ 1 / √((x - x2) ^ 2 + y ^ 2 + z ^ 2)) _ x :=
    (hasDerivAt_const _ 1).fun_div ((((((hasDerivAt_id' _).sub_const x2).fun_pow 2).add_const (y ^ 2)).add_const (z ^ 2)).sqrt (by positivity)) hne
  have hder2 : HasDerivAt (fun x2 ↦ 1 / √((x - x2) ^ 2 + y ^ 2 + z ^ 2)) _ x2 :=
    (hasDerivAt_const _ 1).fun_div ((((((hasDerivAt_id' _).const_sub x).fun_pow 2).add_const (y ^ 2)).add_const (z ^ 2)).sqrt (by positivity)) hne
  rw [hder1.deriv, hder2.deriv]
  ring

/-- The 2p energy −1/8 minus the trial energy e0 = s²/2 − s equals the excitation energy ws = 3/8 − (s − 1)²/2. -/
theorem trial_excitation_energy (s e0 ws : ℝ) (hs : 0 < s) (ee0 : e0 = s ^ 2 / 2 - s)
    (ews : ws = 3 / 8 - (s - 1) ^ 2 / 2) :
    (-1) / 8 - e0 = ws := by
  subst ews ee0
  ring

/-- For r > 0, the derivative along the polar axis, written in spherical coordinates as ct·∂/∂r + ((1 − ct²)/r)·∂/∂ct, takes the 2p_z function to Cn·(1 − r·ct²/2)·exp(−r/2). -/
theorem derivative_of_2pz_along_polar_axis (r ct Cn dgn : ℝ) (hr : 0 < r) (eCn : Cn = 1 / (4 * √(2 * π)))
    (edgn : dgn = Cn * (1 - r * ct ^ 2 / 2) * exp ((-r) / 2)) :
    ct * deriv (fun r ↦ 1 / (4 * √(2 * π)) * r * ct * exp ((-r) / 2)) r + (1 - ct ^ 2) / r * deriv (fun ct ↦ 1 / (4 * √(2 * π)) * r * ct * exp ((-r) / 2)) ct = dgn := by
  subst edgn eCn
  have hder1 : HasDerivAt (fun r ↦ 1 / (4 * √(2 * π)) * r * ct * exp ((-r) / 2)) _ r :=
    (((hasDerivAt_id' _).const_mul (1 / (4 * √(2 * π)))).mul_const ct).fun_mul ((hasDerivAt_id' _).fun_neg.div_const 2).exp
  have hder2 : HasDerivAt (fun ct ↦ 1 / (4 * √(2 * π)) * r * ct * exp ((-r) / 2)) _ ct :=
    ((hasDerivAt_id' _).const_mul (1 / (4 * √(2 * π)) * r)).mul_const (exp ((-r) / 2))
  rw [hder1.deriv, hder2.deriv]
  field_simp
  ring

/-- For a trial exponent s > 0, the ratio of the closed forms of the acceleration moment MAs and the length moment MLs is bs³/24. -/
theorem acceleration_to_length_moment_ratio (s bs MAs MLs : ℝ) (hs : 0 < s) (ebs : bs = s + 1 / 2)
    (eMAs : MAs = (√s) ^ 3 / (3 * √2 * bs ^ 2)) (eMLs : MLs = 4 * √2 * (√s) ^ 3 / bs ^ 5) :
    MAs / MLs = bs ^ 3 / 24 := by
  subst eMLs eMAs ebs
  field_simp
  rw [Real.sq_sqrt (by positivity)]
  ring

/-- For a trial exponent s > 0, the closed forms of the velocity moment, the length moment and the excitation energy give the mismatch MVs − ws·MLs = (s − 1)·(s − bs/4)·MLs. -/
theorem velocity_length_mismatch_of_trial_function (s bs MLs MVs ws : ℝ) (hs : 0 < s) (ebs : bs = s + 1 / 2)
    (eMLs : MLs = 4 * √2 * (√s) ^ 3 / bs ^ 5) (eMVs : MVs = √2 * (√s) ^ 5 / bs ^ 4)
    (ews : ws = 3 / 8 - (s - 1) ^ 2 / 2) :
    MVs - ws * MLs = (s - 1) * (s - bs / 4) * MLs := by
  subst ews eMVs eMLs ebs
  field_simp
  rw [Real.sq_sqrt (by positivity)]
  ring

end LengthVelocityAndAccelerationTransitionMoments
